import Mathlib

/-!
# Charging and energy balance of capacitors in a charge-domain dot product

A charge-domain array evaluates a dot product using equal linear capacitors of capacitance Cs, one per row. Each is reset to ground, then charged to completion through a switch of resistance Rr from a source whose voltage is proportional to one product. The capacitors are then joined, and charge sharing brings every mean voltage to the average of the source voltages. Each source is a series element fed from a single supply of voltage Vs. The switches' thermal noise has zero mean.

For one row, u is the source voltage, z the capacitor voltage, and t the time since charging began. For a three-row column, u1, u2, u3 are the source voltages and (u1 + u2 + u3)/3 is the shared voltage. Heats are computed from mean voltages and currents. All quantities except z are taken positive.
-/

open Real

namespace ChargingAndEnergyBalanceOfCapacitors

/-- The change in the joint energy of capacitor and source on moving the charge Cs·z to the capacitor, Cs·z²/2 − u·Cs·z, equals Cs·(z − u)²/2 − Cs·u²/2. -/
theorem capacitor_source_energy_completed_square (Cs u z : ℝ) (hCs : 0 < Cs) (hu : 0 < u) :
    Cs * z ^ 2 / 2 - u * Cs * z = Cs * (z - u) ^ 2 / 2 - Cs * u ^ 2 / 2 := by
  ring

/-- The mean capacitor voltage during charging, v(t) = u·(1 − exp(−t/(Rr·Cs))), satisfies Rr·Cs·dv/dt = u − v for t > 0. -/
theorem mean_voltage_satisfies_rc_charging_equation (Cs Rr t u : ℝ) (hCs : 0 < Cs) (hRr : 0 < Rr) (ht : 0 < t) (hu : 0 < u) :
    Rr * Cs * deriv (fun t ↦ u * (1 - exp ((-t) / (Rr * Cs)))) t = u - u * (1 - exp ((-t) / (Rr * Cs))) := by
  have hder : HasDerivAt (fun t ↦ u * (1 - exp ((-t) / (Rr * Cs)))) _ t :=
    (((hasDerivAt_id' _).fun_neg.div_const (Rr * Cs)).exp.const_sub 1).const_mul u
  rw [hder.deriv]
  field_simp
  ring

/-- For three rows, the expressions for the heat released in the series sources, in the switches during charging, in charge sharing and in the reset add up to Cs·Vs·(u1 + u2 + u3), the energy drawn from the supply. -/
theorem three_row_heats_sum_to_supply_energy (Cs Vs u1 u2 u3 : ℝ) (hCs : 0 < Cs) (hVs : 0 < Vs) (hu1 : 0 < u1) (hu2 : 0 < u2)
    (hu3 : 0 < u3) :
    Cs * ((Vs - u1) * u1 + (Vs - u2) * u2 + (Vs - u3) * u3) + Cs / 2 * (u1 ^ 2 + u2 ^ 2 + u3 ^ 2) + Cs / 2 * ((u1 - (u1 + u2 + u3) / 3) ^ 2 + (u2 - (u1 + u2 + u3) / 3) ^ 2 + (u3 - (u1 + u2 + u3) / 3) ^ 2) + 3 * Cs / 2 * ((u1 + u2 + u3) / 3) ^ 2 = Cs * Vs * (u1 + u2 + u3) := by
  ring

end ChargingAndEnergyBalanceOfCapacitors
